import Mathlib

/-!
# Source and drain shares of gate leakage in the linear regime

An n-channel transistor of length L, width W and uniform sheet conductance is in steady state, with grounded source and drain voltage V_d. The gate tunnelling current density is J = J₀ exp(−pV), with V the channel potential and J₀, p constants. To first order in J₀, J = J₀ exp(−as), where s = x/L is the fractional distance from the source and a = pV_d > 0 is the dimensionless drain bias. The channel divides the current: leakage at s is supplied in the fraction 1 − s by the source and s by the drain. Integrating over the channel gives, in units of WLJ₀, the total leakage (1 − exp(−a))/a, the source contribution (a − 1 + exp(−a))/a² and the drain contribution (1 − (1 + a)exp(−a))/a². These closed forms are taken as given below.
-/

open Real

namespace SourceAndDrainSharesOfGate

/-- For a > 0, the closed forms of the source and drain contributions add up to the total gate leakage (1 − exp(−a))/a, in units of WLJ₀. -/
theorem source_and_drain_contributions_sum_to_total_leakage (a : ℝ) (ha : 0 < a) :
    (a - 1 + exp (-a)) / a ^ 2 + (1 - (1 + a) * exp (-a)) / a ^ 2 = (1 - exp (-a)) / a := by
  field_simp
  ring

/-- For a > 0 and nonzero denominators, the drain contribution divided by the total leakage, (1 − (1 + a)exp(−a))/(a(1 − exp(−a))), equals 1/a − 1/(exp(a) − 1). -/
theorem drain_share_of_leakage_simplified (a : ℝ) (ha : 0 < a) (hne : a * (1 - exp (-a)) ≠ 0) (hne1 : exp a - 1 ≠ 0) :
    (1 - (1 + a) * exp (-a)) / (a * (1 - exp (-a))) = 1 / a - 1 / (exp a - 1) := by
  simp only [Real.exp_add, Real.exp_sub, Real.exp_neg]
  field_simp
  ring

end SourceAndDrainSharesOfGate
